import Mathlib

/-!
# Annihilation of Frenkel pairs in a closed germanium nanocrystal

Interstitials and vacancies annihilate in a well-mixed spherical germanium nanocrystal of volume W with reflecting walls; no defects are generated. With bulk rate constant k, each possible interstitial–vacancy pairing reacts at rate κ = k/W, so n pairs react at total rate κn². Scaled time is tau = κt.

Starting from two pairs, p2 and p1 are the probabilities that two pairs and one pair remain, Sv is the probability that annihilation is incomplete, and mst is the mean number of remaining pairs. Their closed forms enter as hypotheses.

M is the initial pair number, treated as a positive real. For integer M, the mean scaled completion time is H(M) = 1 + 1/2² + … + 1/M².

The slowest nonuniform diffusion mode, which governs mixing, has radial part j₁(x), where x is the wavenumber times the radial coordinate.
-/

open Real

namespace AnnihilationOfFrenkelPairsInA

/-- For x > 0, the radial part j₁(x) = sin x/x² − cos x/x of the diffusion mode has derivative ((x² − 2) sin x + 2x cos x)/x³. -/
theorem diffusion_mode_radial_derivative (x : ℝ) (hx : 0 < x) :
    deriv (fun x ↦ sin x / x ^ 2 - cos x / x) x = ((x ^ 2 - 2) * sin x + 2 * x * cos x) / x ^ 3 := by
  have hder : HasDerivAt (fun x ↦ sin x / x ^ 2 - cos x / x) _ x :=
    ((hasDerivAt_id' _).sin.fun_div ((hasDerivAt_id' _).fun_pow 2) (by positivity)).fun_sub ((hasDerivAt_id' _).cos.fun_div (hasDerivAt_id' _) (by positivity))
  rw [hder.deriv]
  field_simp
  ring

/-- For tau > 0, the closed forms p1 = (4/3)(exp(−tau) − exp(−4·tau)) and p2 = exp(−4·tau) satisfy dp1/dtau = 4·p2 − p1. -/
theorem one_pair_probability_solves_master_equation (tau p1 p2 : ℝ) (htau : 0 < tau) (ep1 : p1 = 4 * (exp (-tau) - exp ((-4) * tau)) / 3)
    (ep2 : p2 = exp ((-4) * tau)) :
    deriv (fun tau ↦ 4 * (exp (-tau) - exp ((-4) * tau)) / 3) tau = 4 * p2 - p1 := by
  subst ep2 ep1
  have hder : HasDerivAt (fun tau ↦ 4 * (exp (-tau) - exp ((-4) * tau)) / 3) _ tau :=
    (((hasDerivAt_id' _).fun_neg.exp.fun_sub ((hasDerivAt_id' _).const_mul (-4)).exp).const_mul 4).div_const 3
  rw [hder.deriv]
  ring

/-- The probabilities that one pair and two pairs remain add up to the probability of incomplete annihilation, Sv = (4·exp(−tau) − exp(−4·tau))/3. -/
theorem survival_probability_eq_sum_of_pair_probabilities (tau Sv p1 p2 : ℝ) (htau : 0 < tau) (eSv : Sv = (4 * exp (-tau) - exp ((-4) * tau)) / 3)
    (ep1 : p1 = 4 * (exp (-tau) - exp ((-4) * tau)) / 3) (ep2 : p2 = exp ((-4) * tau)) :
    p1 + p2 = Sv := by
  subst ep2 ep1 eSv
  ring

/-- For tau > 0, the probability of incomplete annihilation falls at a scaled rate equal to the probability that one pair remains: dSv/dtau = −p1. -/
theorem survival_probability_derivative_eq_neg_one_pair_probability (tau p1 : ℝ) (htau : 0 < tau) (ep1 : p1 = 4 * (exp (-tau) - exp ((-4) * tau)) / 3) :
    deriv (fun tau ↦ (4 * exp (-tau) - exp ((-4) * tau)) / 3) tau = -p1 := by
  subst ep1
  have hder : HasDerivAt (fun tau ↦ (4 * exp (-tau) - exp ((-4) * tau)) / 3) _ tau :=
    (((hasDerivAt_id' _).fun_neg.exp.const_mul 4).fun_sub ((hasDerivAt_id' _).const_mul (-4)).exp).div_const 3
  rw [hder.deriv]
  ring

/-- Starting from two pairs, the mean number of remaining pairs, 2·p2 + p1, equals mst = (4/3)·exp(−tau) + (2/3)·exp(−4·tau). -/
theorem mean_pair_number_closed_form (tau mst p1 p2 : ℝ) (htau : 0 < tau)
    (emst : mst = 4 * exp (-tau) / 3 + 2 * exp ((-4) * tau) / 3)
    (ep1 : p1 = 4 * (exp (-tau) - exp ((-4) * tau)) / 3) (ep2 : p2 = exp ((-4) * tau)) :
    2 * p2 + p1 = mst := by
  subst ep2 ep1 emst
  ring

/-- Starting from two pairs, for tau > 0 the derivative of the mean pair number with respect to tau is −(4·p2 + p1), which is minus the mean square of the pair number. -/
theorem mean_pair_number_derivative_eq_neg_second_moment (tau p1 p2 : ℝ) (htau : 0 < tau) (ep1 : p1 = 4 * (exp (-tau) - exp ((-4) * tau)) / 3)
    (ep2 : p2 = exp ((-4) * tau)) :
    deriv (fun tau ↦ 4 * exp (-tau) / 3 + 2 * exp ((-4) * tau) / 3) tau = -(4 * p2 + p1) := by
  subst ep2 ep1
  have hder : HasDerivAt (fun tau ↦ 4 * exp (-tau) / 3 + 2 * exp ((-4) * tau) / 3) _ tau :=
    (((hasDerivAt_id' _).fun_neg.exp.const_mul 4).div_const 3).fun_add ((((hasDerivAt_id' _).const_mul (-4)).exp.const_mul 2).div_const 3)
  rw [hder.deriv]
  ring

/-- For M > 0 and tau > 0, the continuous pair number ν = M/(1 + M·tau) satisfies the deterministic rate equation dν/dtau = −ν². -/
theorem deterministic_pair_number_solves_rate_equation (tau M : ℝ) (htau : 0 < tau) (hM : 0 < M) :
    deriv (fun tau ↦ M / (1 + M * tau)) tau = -(M / (1 + M * tau)) ^ 2 := by
  have hder : HasDerivAt (fun tau ↦ M / (1 + M * tau)) _ tau :=
    (hasDerivAt_const _ M).fun_div (((hasDerivAt_id' _).const_mul M).const_add 1) (by positivity)
  rw [hder.deriv]
  field_simp
  ring

/-- For M > 0, the expression 1/(M + 1)² + 1/(M + 1) − 1/M equals −1/(M(M + 1)²). For integer M, this expression is the change in H(M) + 1/M when the initial pair number rises by one. -/
theorem increment_of_mean_time_plus_inverse_pair_number (M : ℝ) (hM : 0 < M) :
    1 / (M + 1) ^ 2 + 1 / (M + 1) - 1 / M = (-1) / (M * (M + 1) ^ 2) := by
  field_simp
  ring

end AnnihilationOfFrenkelPairsInA
